import Mathlib

/-!
# Bending and stretching energy of a flattened wafer

A uniform circular wafer, stress-free as a shallow spherical cap, is held flat on a rigid, frictionless plane with its rim free to slide. It is linearly elastic and in plane stress, and strains are taken to leading order in the bow. Rw is the radius of the wafer's outline, t its thickness, d the bow (height of the cap's centre above the plane through its edge) and kap = 2d/Rw² the magnitude of the cap's curvature. Ub and Us are the bending and stretching energies per unit area, averaged over the disc. An isotropic wafer has Young's modulus Y and Poisson ratio nu. A cubic (001) wafer has the compliances s11, s12 and s44 along its cubic axes, with s44 referring to engineering shear strain, and the effective stretching modulus Ye = 8/(6·s11 + 2·s12 + s44).
-/

open Real

namespace BendingAndStretchingEnergyOfA

/-- The outward displacement of the rim of an isotropic wafer, computed as Rw times the hoop strain that Hooke's law gives from the rim stresses, equals d²/(2Rw). -/
theorem rim_displacement_eq_bow_sq_div_two_radius (Y Rw d nu : ℝ) (hY : 0 < Y) (hRw : 0 < Rw) (hd : 0 < d) (hnu : 0 < nu) :
    Rw * ((Y * d ^ 2 / (4 * Rw ^ 2) * (3 * Rw ^ 2 / Rw ^ 2 - 1) - nu * ((-(Y * d ^ 2 / (4 * Rw ^ 2))) * (1 - Rw ^ 2 / Rw ^ 2))) / Y) = d ^ 2 / (2 * Rw) := by
  field_simp
  ring

/-- For an isotropic wafer with bending energy Ub = Y·t³·d²/(3(1 − nu)Rw⁴) and stretching energy Us = Y·t·d⁴/(24Rw⁴), the ratio Us/Ub is (1 − nu)d²/(8t²). -/
theorem stretching_to_bending_energy_ratio (Y Rw d t nu Ub Us : ℝ) (hY : 0 < Y) (hRw : 0 < Rw) (hd : 0 < d) (ht : 0 < t)
    (hnu : 0 < nu) (hne : 3 * (1 - nu) * Rw ^ 4 ≠ 0) (hne1 : Ub ≠ 0)
    (eUb : Ub = Y * t ^ 3 * d ^ 2 / (3 * (1 - nu) * Rw ^ 4))
    (eUs : Us = Y * t * d ^ 4 / (24 * Rw ^ 4)) :
    Us / Ub = (1 - nu) * d ^ 2 / (8 * t ^ 2) := by
  subst eUs eUb
  field_simp
  ring

/-- Expressed through the curvature kap instead of the bow, the isotropic energy ratio (1 − nu)d²/(8t²) becomes (1 − nu)kap²·Rw⁴/(32t²). -/
theorem energy_ratio_in_terms_of_curvature (Rw d t nu kap : ℝ) (hRw : 0 < Rw) (hd : 0 < d) (ht : 0 < t) (hnu : 0 < nu)
    (ekap : kap = 2 * d / Rw ^ 2) :
    (1 - nu) * d ^ 2 / (8 * t ^ 2) = (1 - nu) * kap ^ 2 * Rw ^ 4 / (32 * t ^ 2) := by
  subst ekap
  field_simp
  ring

/-- For a cubic (001) wafer whose compliances s11, s12 and s44 are all positive, the mean stretching energy written with the stress amplitude Ye·d²/(4Rw²) and the compliances equals Ye·t·d⁴/(24Rw⁴). -/
theorem cubic_stretching_energy_of_positive_compliances (Rw d t s11 s12 s44 Ye : ℝ) (hRw : 0 < Rw) (hd : 0 < d) (ht : 0 < t) (hs11 : 0 < s11)
    (hs12 : 0 < s12) (hs44 : 0 < s44) (eYe : Ye = 8 / (6 * s11 + 2 * s12 + s44)) :
    t / 2 * (Ye * d ^ 2 / (4 * Rw ^ 2)) ^ 2 * (s11 + s12 / 3 + s44 / 6) = Ye * t * d ^ 4 / (24 * Rw ^ 4) := by
  subst eYe
  field_simp
  ring

/-- With the isotropic compliances s11 = 1/Y, s12 = −nu/Y and s44 = 2(1 + nu)/Y, the effective stretching modulus equals Young's modulus Y. -/
theorem effective_modulus_isotropic_eq_young_modulus (Y nu : ℝ) (hY : 0 < Y) (hnu : 0 < nu)
    (hne : 6 * (1 / Y) + 2 * ((-nu) / Y) + 2 * (1 + nu) / Y ≠ 0) :
    8 / (6 * (1 / Y) + 2 * ((-nu) / Y) + 2 * (1 + nu) / Y) = Y := by
  field_simp
  ring

end BendingAndStretchingEnergyOfA
